import Mathlib

/-!
# The forward-difference step for an exponential current

The derivative of the current F(V) = I₀·exp(V/VT), with bias V and thermal voltage VT, is estimated by a forward difference with step h; x = h/VT. Each computed current has a relative error of magnitude at most ep; d0 is that error at V. The quotient's relative error eta has the worst case E = τ + ρ, with truncation error τ = (eˣ−1−x)/x and rounding bound ρ = ep·(eˣ+1)/x. The leading part of E is E₀ = x/2 + 2·ep/x; the remainder is below (x²/6 + ep)·eˣ. The ratio lam is h/h₀, where h₀ = 2·VT·√ep. The rounding unit uu bounds the relative error of one arithmetic operation. For Newton's method on F(V) = Is, with target current Is and solution V*, the scaled voltage error is z = (V−V*)/VT, so F = Is·exp(z).
-/

open Real

namespace TheForwardDifferenceStepForAn

/-- If both currents carry the same positive relative error d0, the relative error of the difference quotient is τ + d0·(1 + τ). -/
theorem quotient_error_for_equal_current_errors (x d0 : ℝ) (hx : 0 < x) (hd0 : 0 < d0) :
    (exp x * (1 + d0) - (1 + d0)) / x - 1 = (exp x - 1 - x) / x + d0 * (1 + (exp x - 1 - x) / x) := by
  field_simp
  ring

/-- For x > 0, the leading error bound E₀ equals 2√ep plus the term (x − 2√ep)²/(2x). -/
theorem leading_bound_completed_square (x ep : ℝ) (hx : 0 < x) (hep : 0 < ep) :
    x / 2 + 2 * ep / x = 2 * √ep + (x - 2 * √ep) ^ 2 / (2 * x) := by
  grind

/-- The derivative of the leading error bound E₀ with respect to x vanishes at the scaled step x = 2√ep. -/
theorem leading_bound_stationary_at_two_sqrt_ep (ep : ℝ) (hep : 0 < ep) :
    deriv (fun x ↦ x / 2 + 2 * ep / x) (2 * √ep) = 0 := by
  have hder : HasDerivAt (fun x ↦ x / 2 + 2 * ep / x) _ (2 * √ep) :=
    ((hasDerivAt_id' _).div_const 2).fun_add ((hasDerivAt_const _ (2 * ep)).fun_div (hasDerivAt_id' _) (by positivity))
  rw [hder.deriv]
  field_simp
  rw [Real.sq_sqrt (by positivity)]
  ring

/-- At x = 2√ep, the factor x²/6 + ep in the bound on the remainder equals 5·ep/3. -/
theorem remainder_prefactor_at_two_sqrt_ep (ep : ℝ) (hep : 0 < ep) :
    (2 * √ep) ^ 2 / 6 + ep = 5 * ep / 3 := by
  field_simp
  rw [Real.sq_sqrt (by positivity)]
  ring

/-- The sum E of the truncation error and the rounding bound can be written as ((1 + ep)·eˣ − (1 − ep))/x − 1. -/
theorem error_bound_over_common_denominator (x ep : ℝ) (hx : 0 < x) (hep : 0 < ep) :
    ((1 + ep) * exp x - (1 - ep)) / x - 1 = (exp x - 1 - x) / x + ep * (exp x + 1) / x := by
  field_simp
  ring

/-- For x > 0, the full error bound satisfies x²·dE/dx = (1 + ep)·(1 − (1 − x)·eˣ) − 2·ep. -/
theorem derivative_of_error_bound (x ep : ℝ) (hx : 0 < x) (hep : 0 < ep) :
    x ^ 2 * deriv (fun x ↦ ((1 + ep) * exp x - (1 - ep)) / x - 1) x = (1 + ep) * (1 - (1 - x) * exp x) - 2 * ep := by
  have hder : HasDerivAt (fun x ↦ ((1 + ep) * exp x - (1 - ep)) / x - 1) _ x :=
    ((((hasDerivAt_id' _).exp.const_mul (1 + ep)).sub_const (1 - ep)).fun_div (hasDerivAt_id' _) (by positivity)).sub_const 1
  rw [hder.deriv]
  field_simp
  ring

/-- For the step h = lam·h₀, that is x = 2·lam·√ep, the leading error bound E₀ equals √ep·(lam + 1/lam). -/
theorem leading_bound_for_rescaled_step (lam ep : ℝ) (hlam : 0 < lam) (hep : 0 < ep) :
    2 * lam * √ep / 2 + 2 * ep / (2 * lam * √ep) = √ep * (lam + 1 / lam) := by
  field_simp
  rw [Real.sq_sqrt (by positivity)]
  ring

/-- For a positive bias V and the step h = √ep·V, the leading error bound E₀ equals √ep·(V/(2·VT) + 2·VT/V). -/
theorem leading_bound_for_step_proportional_to_bias (V VT ep : ℝ) (hV : 0 < V) (hVT : 0 < VT) (hep : 0 < ep) :
    √ep * V / VT / 2 + 2 * ep / (√ep * V / VT) = √ep * (V / (2 * VT) + 2 * VT / V) := by
  field_simp
  rw [Real.sq_sqrt (by positivity)]
  ring

/-- The factor lam + 1/lam in the leading error bound exceeds 2, its value at the step h₀, by (lam − 1)²/lam. -/
theorem excess_of_step_mismatch_factor (lam : ℝ) (hlam : 0 < lam) :
    lam + 1 / lam - 2 = (lam - 1) ^ 2 / lam := by
  field_simp
  ring

/-- The expression (1 + uu)²/(1 − uu), the upper limit of the rounding factor from the quotient's two subtractions and one division, differs from 1 by (3·uu + uu²)/(1 − uu). -/
theorem upper_quotient_rounding_factor_minus_one (uu : ℝ) (huu : 0 < uu) (hne : 1 - uu ≠ 0) :
    (1 + uu) ^ 2 / (1 - uu) - 1 = (3 * uu + uu ^ 2) / (1 - uu) := by
  field_simp
  ring

/-- With positive relative errors d0 in the current and eta in its derivative, one Newton step takes the scaled voltage error z to (eta·z + (exp(−z) − 1 + z) − d0)/(1 + eta). -/
theorem newton_update_with_inexact_current_and_derivative (Is d0 eta z : ℝ) (hIs : 0 < Is) (hd0 : 0 < d0) (heta : 0 < eta)
    (hne : (1 + eta) * deriv (fun z ↦ Is * exp z) z ≠ 0) :
    z - (Is * exp z * (1 + d0) - Is) / ((1 + eta) * deriv (fun z ↦ Is * exp z) z) = (eta * z + (exp (-z) - 1 + z) - d0) / (1 + eta) := by
  have hder : HasDerivAt (fun z ↦ Is * exp z) _ z :=
    (hasDerivAt_id' _).exp.const_mul Is
  rw [hder.deriv]
  simp only [Real.exp_add, Real.exp_sub, Real.exp_neg]
  field_simp
  ring

end TheForwardDifferenceStepForAn
